import Mathlib

/-!
# The n-mode expansion: a two-mode truncation and a model surface for H₂O

A cut of a vibrational potential sets all coordinates outside a chosen set of modes to zero. The two-mode truncation combines cuts retaining at most two modes.

The first theorem uses four mode coordinates s1, s2, s3, s4 and the example potential V = 3 + s1⁶ + s2·s3² + s1·s4 + s1·s2·s3 + s2·s3·s4² + s1·s2·s3·s4. Zp sums its six two-mode cuts and Zs its four one-mode cuts.

The second concerns a model potential W for H₂O. Here s1 and s3 are half the sum and half the difference of the O–H bond extensions, and s2 is the bond angle's displacement from the reference. The Morse variables are ya = 1 − exp(−aa·(s1 + s3)) and yb = 1 − exp(−aa·(s1 − s3)). The positive parameters are the Morse depth Ds, inverse length aa, bending force constant ks and stretch–bend coupling fs.
-/

open Real

namespace TheNModeExpansionATwo

/-- For the four-mode example potential, the two-mode truncation Zp − 2·Zs + 3·V(0) equals 3 + s1⁶ + s2·s3² + s1·s4. The monomials with at most two different coordinates are kept, and those with three or four drop out. -/
theorem two_mode_truncation_of_example_keeps_monomials_in_at_most_two_modes (s1 s2 s3 s4 Zp Zs : ℝ)
    (eZp : Zp = 3 + s1 ^ 6 + s2 * 0 ^ 2 + s1 * 0 + s1 * s2 * 0 + s2 * 0 * 0 ^ 2 + s1 * s2 * 0 * 0 + (3 + s1 ^ 6 + 0 * s3 ^ 2 + s1 * 0 + s1 * 0 * s3 + 0 * s3 * 0 ^ 2 + s1 * 0 * s3 * 0) + (3 + s1 ^ 6 + 0 * 0 ^ 2 + s1 * s4 + s1 * 0 * 0 + 0 * 0 * s4 ^ 2 + s1 * 0 * 0 * s4) + (3 + 0 ^ 6 + s2 * s3 ^ 2 + 0 * 0 + 0 * s2 * s3 + s2 * s3 * 0 ^ 2 + 0 * s2 * s3 * 0) + (3 + 0 ^ 6 + s2 * 0 ^ 2 + 0 * s4 + 0 * s2 * 0 + s2 * 0 * s4 ^ 2 + 0 * s2 * 0 * s4) + (3 + 0 ^ 6 + 0 * s3 ^ 2 + 0 * s4 + 0 * 0 * s3 + 0 * s3 * s4 ^ 2 + 0 * 0 * s3 * s4))
    (eZs : Zs = 3 + s1 ^ 6 + 0 * 0 ^ 2 + s1 * 0 + s1 * 0 * 0 + 0 * 0 * 0 ^ 2 + s1 * 0 * 0 * 0 + (3 + 0 ^ 6 + s2 * 0 ^ 2 + 0 * 0 + 0 * s2 * 0 + s2 * 0 * 0 ^ 2 + 0 * s2 * 0 * 0) + (3 + 0 ^ 6 + 0 * s3 ^ 2 + 0 * 0 + 0 * 0 * s3 + 0 * s3 * 0 ^ 2 + 0 * 0 * s3 * 0) + (3 + 0 ^ 6 + 0 * 0 ^ 2 + 0 * s4 + 0 * 0 * 0 + 0 * 0 * s4 ^ 2 + 0 * 0 * 0 * s4)) :
    Zp - 2 * Zs + 3 * (3 + 0 ^ 6 + 0 * 0 ^ 2 + 0 * 0 + 0 * 0 * 0 + 0 * 0 * 0 ^ 2 + 0 * 0 * 0 * 0) = 3 + s1 ^ 6 + s2 * s3 ^ 2 + s1 * s4 := by
  subst eZs eZp
  ring

/-- The potential W = Ds·(ya² + yb²) + ks·s2²/2 + fs·s2·(ya + yb) of two Morse bonds, a harmonic bend and a stretch–bend coupling equals Ds times the sum of the squares of ya + fs·s2/(2·Ds) and yb + fs·s2/(2·Ds), plus (ks − fs²/Ds)·s2²/2. -/
theorem water_model_potential_completed_squares (s1 s2 s3 Ds ks fs aa ya yb W : ℝ) (hDs : 0 < Ds) (hks : 0 < ks) (hfs : 0 < fs)
    (haa : 0 < aa) (eya : ya = 1 - exp ((-aa) * (s1 + s3)))
    (eyb : yb = 1 - exp ((-aa) * (s1 - s3)))
    (eW : W = Ds * (ya ^ 2 + yb ^ 2) + ks * s2 ^ 2 / 2 + fs * s2 * (ya + yb)) :
    W = Ds * ((ya + fs * s2 / (2 * Ds)) ^ 2 + (yb + fs * s2 / (2 * Ds)) ^ 2) + (ks - fs ^ 2 / Ds) * s2 ^ 2 / 2 := by
  subst eW eyb eya
  field_simp
  ring

end TheNModeExpansionATwo
